import Mathlib

/-!
# Electronic permittivity and phonon occupation in a single-oscillator crystal

The electrons of a transparent crystal are modelled as identical, undamped harmonic oscillators driven by the macroscopic electric field Ff·cos(w·t). Here Ff is the field amplitude, w its angular frequency and, in the first theorem, t the time. The crystal contains Ne polarisable electrons of mass m and charge −q in the volume Vol. Each is bound with angular frequency w0, and us is its displacement along the field at time t. The vacuum permittivity is e0.

The crystal also has harmonic phonon modes of a single angular frequency Ω in thermal equilibrium. In the second theorem, t is the absolute temperature and th = ħΩ/k_B is the mode temperature. The mean occupation of a mode is 1/(exp(th/t) − 1).
-/

open Real

namespace ElectronicPermittivityAndPhononOccupationIn

/-- For the driven displacement us = −q·Ff·cos(w·t)/(m·(w0² − w²)), the relative permittivity, 1 plus the polarisation −Ne·q·us/Vol divided by e0 times the field, equals 1 + ω_p²/(w0² − w²). Here ω_p² = Ne·q²/(e0·m·Vol) is the squared plasma frequency. -/
theorem permittivity_from_driven_electron_displacement (m q Ff w w0 t Ne Vol e0 us : ℝ) (hm : 0 < m) (hq : 0 < q) (hFf : 0 < Ff) (hw : 0 < w)
    (hw0 : 0 < w0) (ht : 0 < t) (hNe : 0 < Ne) (hVol : 0 < Vol) (he0 : 0 < e0)
    (hne : m * (w0 ^ 2 - w ^ 2) ≠ 0) (hne1 : Vol * e0 * Ff * cos (w * t) ≠ 0)
    (hne2 : w0 ^ 2 - w ^ 2 ≠ 0) (eus : us = (-q) * Ff * cos (w * t) / (m * (w0 ^ 2 - w ^ 2))) :
    1 - Ne * q * us / (Vol * e0 * Ff * cos (w * t)) = 1 + Ne * q ^ 2 / (e0 * m * Vol) / (w0 ^ 2 - w ^ 2) := by
  subst eus
  grind

/-- The derivative of the mean phonon occupation with respect to temperature is the Einstein function x²·exp(x)/(exp(x) − 1)² divided by the mode temperature th, where x = th/t. -/
theorem deriv_phonon_occupation_eq_einstein_function_div_mode_temperature (t th : ℝ) (ht : 0 < t) (hth : 0 < th) (hne : exp (th / t) - 1 ≠ 0)
    (hne1 : (exp (th / t) - 1) ^ 2 ≠ 0) :
    deriv (fun t ↦ 1 / (exp (th / t) - 1)) t = (th / t) ^ 2 * exp (th / t) / (exp (th / t) - 1) ^ 2 / th := by
  have hder : HasDerivAt (fun t ↦ 1 / (exp (th / t) - 1)) _ t :=
    (hasDerivAt_const _ 1).fun_div (((hasDerivAt_const _ th).fun_div (hasDerivAt_id' _) (by positivity)).exp.sub_const 1) hne
  rw [hder.deriv]
  field_simp
  ring

end ElectronicPermittivityAndPhononOccupationIn
